import Mathlib

/-!
# Entropy and enthalpy of electron-hole pair creation from a narrowing band gap

In a semiconductor whose band gap depends on temperature, the gap at fixed pressure is taken as the standard Gibbs energy of creating an electron-hole pair. The pair entropy is then minus the temperature derivative of the gap, and the pair enthalpy is the gap plus temperature times entropy. The assumed gap law is E0 − a·T²/(T + b), where T is the absolute temperature, E0 the gap at zero temperature, a > 0 an energy per kelvin and b > 0 a temperature. The inverse temperature 1/T is y. Two temperatures through which an Arrhenius line of the pair equilibrium constant is drawn are u and v. For a single harmonic lattice mode, w is the energy of one quantum (ħ times the angular frequency) and t is the thermal energy (Boltzmann constant times temperature).
-/

open Real

namespace EntropyAndEnthalpyOfElectronHole

/-- At fixed temperature, the derivative of the mean energy of a harmonic mode with respect to its quantum energy w is the mean occupation number plus one half, minus (w/t)·exp(w/t)/(exp(w/t) − 1)². -/
theorem deriv_mode_energy_wrt_quantum_energy (w t : ℝ) (hw : 0 < w) (ht : 0 < t) (hne : exp (w / t) - 1 ≠ 0)
    (hne1 : (exp (w / t) - 1) ^ 2 ≠ 0) :
    deriv (fun w ↦ w * (1 / (exp (w / t) - 1) + 1 / 2)) w = 1 / (exp (w / t) - 1) + 1 / 2 - w / t * exp (w / t) / (exp (w / t) - 1) ^ 2 := by
  have hder : HasDerivAt (fun w ↦ w * (1 / (exp (w / t) - 1) + 1 / 2)) _ w :=
    (hasDerivAt_id' _).fun_mul (((hasDerivAt_const _ 1).fun_div (((hasDerivAt_id' _).div_const t).exp.sub_const 1) hne).add_const (1 / 2))
  rw [hder.deriv]
  ring

/-- For the assumed gap law, the pair entropy, minus the temperature derivative of the gap, is a·T·(T + 2b)/(T + b)². -/
theorem pair_entropy_from_gap_law (T a b E0 : ℝ) (hT : 0 < T) (ha : 0 < a) (hb : 0 < b) (hE0 : 0 < E0) :
    -deriv (fun T ↦ E0 - a * T ^ 2 / (T + b)) T = a * T * (T + 2 * b) / (T + b) ^ 2 := by
  have hder : HasDerivAt (fun T ↦ E0 - a * T ^ 2 / (T + b)) _ T :=
    ((((hasDerivAt_id' _).fun_pow 2).const_mul a).fun_div ((hasDerivAt_id' _).add_const b) (by positivity)).const_sub E0
  rw [hder.deriv]
  ring

/-- The expression for the pair entropy can be rewritten as a·(1 − b²/(T + b)²). -/
theorem pair_entropy_as_difference_from_a (T a b : ℝ) (hT : 0 < T) (ha : 0 < a) (hb : 0 < b) :
    a * T * (T + 2 * b) / (T + b) ^ 2 = a * (1 - b ^ 2 / (T + b) ^ 2) := by
  field_simp
  ring

/-- For the assumed gap law, the pair enthalpy, the gap minus T times its temperature derivative, is E0 + a·b·T²/(T + b)². -/
theorem pair_enthalpy_from_gap_law (T a b E0 : ℝ) (hT : 0 < T) (ha : 0 < a) (hb : 0 < b) (hE0 : 0 < E0) :
    E0 - a * T ^ 2 / (T + b) - T * deriv (fun T ↦ E0 - a * T ^ 2 / (T + b)) T = E0 + a * b * T ^ 2 / (T + b) ^ 2 := by
  have hder : HasDerivAt (fun T ↦ E0 - a * T ^ 2 / (T + b)) _ T :=
    ((((hasDerivAt_id' _).fun_pow 2).const_mul a).fun_div ((hasDerivAt_id' _).add_const b) (by positivity)).const_sub E0
  rw [hder.deriv]
  field_simp
  ring

/-- The temperature derivative of the pair enthalpy is 2a·b²·T/(T + b)³. -/
theorem deriv_pair_enthalpy_wrt_temperature (T a b E0 : ℝ) (hT : 0 < T) (ha : 0 < a) (hb : 0 < b) (hE0 : 0 < E0) :
    deriv (fun T ↦ E0 + a * b * T ^ 2 / (T + b) ^ 2) T = 2 * a * b ^ 2 * T / (T + b) ^ 3 := by
  have hder : HasDerivAt (fun T ↦ E0 + a * b * T ^ 2 / (T + b) ^ 2) _ T :=
    ((((hasDerivAt_id' _).fun_pow 2).const_mul (a * b)).fun_div (((hasDerivAt_id' _).add_const b).fun_pow 2) (by positivity)).const_add E0
  rw [hder.deriv]
  field_simp
  ring

/-- For the assumed gap law, the derivative of the gap divided by temperature with respect to the inverse temperature y is the pair enthalpy at the temperature 1/y. -/
theorem deriv_gap_over_temperature_eq_pair_enthalpy (a b E0 y : ℝ) (ha : 0 < a) (hb : 0 < b) (hE0 : 0 < E0) (hy : 0 < y) :
    deriv (fun y ↦ y * (E0 - a * (1 / y) ^ 2 / (1 / y + b))) y = E0 + a * b * (1 / y) ^ 2 / (1 / y + b) ^ 2 := by
  have hder : HasDerivAt (fun y ↦ y * (E0 - a * (1 / y) ^ 2 / (1 / y + b))) _ y :=
    (hasDerivAt_id' _).fun_mul ((((((hasDerivAt_const _ 1).fun_div (hasDerivAt_id' _) (by positivity)).fun_pow 2).const_mul a).fun_div (((hasDerivAt_const _ 1).fun_div (hasDerivAt_id' _) (by positivity)).add_const b) (by positivity)).const_sub E0)
  rw [hder.deriv]
  grind

/-- If the Arrhenius line through the temperatures u and v has the enthalpy E0 + a·b·u·v/((u + b)(v + b)), then its entropy, this enthalpy minus the gap at u, divided by u, is a·(1 − b²/((u + b)(v + b))). -/
theorem two_point_arrhenius_entropy (a b E0 u v : ℝ) (ha : 0 < a) (hb : 0 < b) (hE0 : 0 < E0) (hu : 0 < u) (hv : 0 < v) :
    (E0 + a * b * u * v / ((u + b) * (v + b)) - (E0 - a * u ^ 2 / (u + b))) / u = a * (1 - b ^ 2 / ((u + b) * (v + b))) := by
  field_simp
  ring

end EntropyAndEnthalpyOfElectronHole
